import Mathlib

/-!
# Free energy and chemical potential of the one-component plasma: steps for the HNC and MSA closures

Classical point ions of charge Ze and number density n fill a rigid neutralizing background, with pair potential v = (Ze)²/r and β = 1/(k_BT). The pair distribution is g = 1 + h, hats denote Fourier transforms, and the Ornstein–Zernike relation gives the direct correlation function c through ĉ = ĥ/(1 + nĥ). The excess free energy per volume f is taken as

βf = (n²/2)∫(hβv + θψ) d³r + ½∫[nĥ − ln(1 + nĥ)] d³k/(2π)³,

with ψ = g ln g − h − h²/2, θ = 1 for the hypernetted-chain (HNC) closure and θ = 0 for the mean spherical approximation (MSA). In the theorems, t is ĥ at one wavevector. At one distance, g is the pair distribution, w is βv, psig is ψ, chnc is the HNC c, and cRhnc is c_R = c + βv, which HNC sets to h − ln g.
-/

open Real

namespace FreeEnergyAndChemicalPotentialOf

/-- For n > 0 and ĥ > 0, the derivative of the free-energy integrand [nĥ − ln(1 + nĥ)]/2 with respect to ĥ at fixed n is (n²/2)ĥ/(1 + nĥ), that is, n²ĉ/2. -/
theorem free_energy_fourier_integrand_deriv_h_hat (n t : ℝ) (hn : 0 < n) (ht : 0 < t) :
    deriv (fun t ↦ (n * t - log (1 + n * t)) / 2) t = n ^ 2 / 2 * t / (1 + n * t) := by
  have hder : HasDerivAt (fun t ↦ (n * t - log (1 + n * t)) / 2) _ t :=
    (((hasDerivAt_id' _).const_mul n).fun_sub ((((hasDerivAt_id' _).const_mul n).const_add 1).log (by positivity))).div_const 2
  rw [hder.deriv]
  field_simp
  ring

/-- For n > 0 and ĥ > 0, the derivative of the free-energy integrand [nĥ − ln(1 + nĥ)]/2 with respect to the density n at fixed ĥ is nĥĉ/2, where ĉ = ĥ/(1 + nĥ). -/
theorem free_energy_fourier_integrand_deriv_density (n t : ℝ) (hn : 0 < n) (ht : 0 < t) :
    deriv (fun n ↦ (n * t - log (1 + n * t)) / 2) n = n * t * (t / (1 + n * t)) / 2 := by
  have hder : HasDerivAt (fun n ↦ (n * t - log (1 + n * t)) / 2) _ n :=
    (((hasDerivAt_id' _).mul_const t).fun_sub ((((hasDerivAt_id' _).mul_const t).const_add 1).log (by positivity))).div_const 2
  rw [hder.deriv]
  field_simp
  ring

/-- In the HNC closure, at a distance where g > 0 and βv > 0, the integrand hβv + ψ + hc/2 of the excess chemical potential equals −c_R + h(h − c)/2, with h = g − 1. -/
theorem hnc_chemical_potential_integrand_eq (g w cRhnc chnc psig : ℝ) (hg : 0 < g) (hw : 0 < w) (ecRhnc : cRhnc = g - 1 - log g)
    (echnc : chnc = cRhnc - w) (epsig : psig = g * log g - (g - 1) - (g - 1) ^ 2 / 2) :
    (g - 1) * w + psig + (g - 1) * chnc / 2 = (-cRhnc) + (g - 1) * (g - 1 - chnc) / 2 := by
  subst epsig echnc ecRhnc
  ring

end FreeEnergyAndChemicalPotentialOf
